import Mathlib

/-!
# Tension of a Tersoff bond under a cosine cutoff

A Tersoff bond at fixed bond order has energy Vs = (Ds/p)(exp(−th·x)−Ss·exp(−la·x)), with extension x from the minimum, depth Ds, repulsive and attractive exponents th and la, Ss = th/la and p = Ss−1. Its tension is Gs, its remaining binding energy U = −Vs. In a window of width ws starting at extension xs, the cosine cutoff fcs multiplies Vs, giving tension Ts.

For narrow windows, x instead measures displacement from the centre, where U = Uc, and U is approximated by Uc(1−g0·x−g1·x²/2): g0 and g1 are the central Gs and dGs/dx, divided by Uc. Here ep = ws/π, z = x/ep², and brq is the cut bond's tension in units of πUc/(2ws).

For far windows only the attractive exponential is kept: psi = π(x−xs)/ws, aa = la·ws/π, and Ttail is the cut bond's tension in units of πU(xs)/(2ws).
-/

open Real

namespace TensionOfATersoffBondUnder

/-- At positive extension, the derivative of the uncut bond energy with respect to x is the tension Gs = (Ds·th/p)(exp(−la·x) − exp(−th·x)). -/
theorem uncut_bond_tension (x p la Ds Ss th Gs : ℝ) (hx : 0 < x) (hp : 0 < p) (hla : 0 < la) (hDs : 0 < Ds)
    (eSs : Ss = 1 + p) (eth : th = Ss * la)
    (eGs : Gs = Ds * th / p * (exp ((-la) * x) - exp ((-th) * x))) :
    deriv (fun x ↦ Ds / p * (exp ((-((1 + p) * la)) * x) - (1 + p) * exp ((-la) * x))) x = Gs := by
  subst eGs eth eSs
  have hder : HasDerivAt (fun x ↦ Ds / p * (exp ((-((1 + p) * la)) * x) - (1 + p) * exp ((-la) * x))) _ x :=
    (((hasDerivAt_id' _).const_mul (-((1 + p) * la))).exp.fun_sub (((hasDerivAt_id' _).const_mul (-la)).exp.const_mul (1 + p))).const_mul (Ds / p)
  rw [hder.deriv]
  ring

/-- The tension Ts, the derivative of the bond energy multiplied by the cosine cutoff, is the weighted uncut tension fcs·Gs plus the force −Vs·(π/(2ws))·sin(π(x − xs)/ws) from the slope of the cutoff. -/
theorem cut_tension_eq_weighted_tension_add_cutoff_force (x p la Ds ws xs Ss th Gs Ts Vs fcs : ℝ) (hx : 0 < x) (hp : 0 < p) (hla : 0 < la)
    (hDs : 0 < Ds) (hws : 0 < ws) (hxs : 0 < xs) (eSs : Ss = 1 + p) (eth : th = Ss * la)
    (eGs : Gs = Ds * th / p * (exp ((-la) * x) - exp ((-th) * x)))
    (eTs : Ts = deriv (fun x ↦ (1 + cos (π * (x - xs) / ws)) / 2 * (Ds / p * (exp ((-((1 + p) * la)) * x) - (1 + p) * exp ((-la) * x)))) x)
    (eVs : Vs = Ds / p * (exp ((-th) * x) - Ss * exp ((-la) * x)))
    (efcs : fcs = (1 + cos (π * (x - xs) / ws)) / 2) :
    Ts = fcs * Gs - Vs * π / (2 * ws) * sin (π * (x - xs) / ws) := by
  subst efcs eVs eTs eGs eth eSs
  have hder : HasDerivAt (fun x ↦ (1 + cos (π * (x - xs) / ws)) / 2 * (Ds / p * (exp ((-((1 + p) * la)) * x) - (1 + p) * exp ((-la) * x)))) _ x :=
    ((((((hasDerivAt_id' _).sub_const xs).const_mul π).div_const ws).cos.const_add 1).div_const 2).fun_mul ((((hasDerivAt_id' _).const_mul (-((1 + p) * la))).exp.fun_sub (((hasDerivAt_id' _).const_mul (-la)).exp.const_mul (1 + p))).const_mul (Ds / p))
  rw [hder.deriv]
  ring

/-- For a binding energy quadratic about the window centre, with g0 and g1 positive, the scaled tension at displacement ep²·z > 0 is brq = (1 − g0·ep²·z − g1·ep⁴·z²/2)·cos(ep·z) + ep·(g0 + g1·ep²·z)(1 − sin(ep·z)). -/
theorem narrow_window_tension_for_quadratic_binding_energy (ep z g0 g1 brq : ℝ) (hep : 0 < ep) (hz : 0 < z) (hg0 : 0 < g0) (hg1 : 0 < g1)
    (ebrq : brq = (1 - g0 * ep ^ 2 * z - g1 * ep ^ 4 * z ^ 2 / 2) * cos (ep * z) + ep * (g0 + g1 * ep ^ 2 * z) * (1 - sin (ep * z))) :
    2 * ep * deriv (fun x ↦ (-(1 - g0 * x - g1 * x ^ 2 / 2)) * (1 - sin (x / ep)) / 2) (ep ^ 2 * z) = brq := by
  subst ebrq
  have hder : HasDerivAt (fun x ↦ (-(1 - g0 * x - g1 * x ^ 2 / 2)) * (1 - sin (x / ep)) / 2) _ (ep ^ 2 * z) :=
    (((((hasDerivAt_id' _).const_mul g0).const_sub 1).fun_sub ((((hasDerivAt_id' _).fun_pow 2).const_mul g1).div_const 2)).fun_neg.fun_mul (((hasDerivAt_id' _).div_const ep).sin.const_sub 1)).div_const 2
  rw [hder.deriv]
  field_simp
  ring

/-- In a purely exponential attractive tail, the derivative with respect to psi of the scaled cut energy −exp(−aa·psi)(1 + cos psi) is the scaled tension Ttail = exp(−aa·psi)(sin psi + aa·(1 + cos psi)). -/
theorem cut_tension_in_exponential_tail (aa psi Ttail : ℝ) (haa : 0 < aa) (hpsi : 0 < psi)
    (eTtail : Ttail = exp ((-aa) * psi) * (sin psi + aa * (1 + cos psi))) :
    deriv (fun psi ↦ (-exp ((-aa) * psi)) * (1 + cos psi)) psi = Ttail := by
  subst eTtail
  have hder : HasDerivAt (fun psi ↦ (-exp ((-aa) * psi)) * (1 + cos psi)) _ psi :=
    ((hasDerivAt_id' _).const_mul (-aa)).exp.fun_neg.fun_mul ((hasDerivAt_id' _).cos.const_add 1)
  rw [hder.deriv]
  ring

end TensionOfATersoffBondUnder
